import Mathlib

/-!
# Ginzburg–Landau relations and the heat-capacity jump of a superconductor

Near its transition temperature Tk, a superconductor with uniform order parameter ψ has the Ginzburg–Landau free energy density −aa·p + bb·p²/2 + (2·ee·As)²·p/(2·mst) relative to the normal state, field energy aside. Here p = |ψ|², aa and bb are positive coefficients, mst is the pair mass, As the vector potential, ee the elementary charge, hb the reduced Planck constant and muu the vacuum permeability (SI units). Tt is the temperature.

Wrongly freezing the penetration depth at its zero-temperature value gives a thermodynamic critical field Bs·√(1 − Tt/Tk), with amplitude Bs.

For a clean, isotropic, weak-coupling BCS superconductor, vs is the Fermi velocity, Ns the density of states per spin, and Ks = 7ζ(3)/(2π·k_B·Tk)². The BCS expressions for the upper-critical-field slope β = −dBc2/dTt at Tk, the Ginzburg–Landau parameter κ and the heat-capacity jump per volume are taken as given.
-/

open Real

namespace GinzburgLandauRelationsAndTheHeat

/-- At p = aa/bb, the derivative of the quartic term bb·p²/2 with respect to p equals aa. This is the condition for the uniform, field-free free energy to be stationary there. -/
theorem free_energy_stationarity_condition (aa bb : ℝ) (haa : 0 < aa) (hbb : 0 < bb) :
    deriv (fun p ↦ bb * p ^ 2 / 2) (aa / bb) = aa := by
  have hder : HasDerivAt (fun p ↦ bb * p ^ 2 / 2) _ (aa / bb) :=
    (((hasDerivAt_id' _).fun_pow 2).const_mul bb).div_const 2
  rw [hder.deriv]
  grind

/-- At p = aa/bb, the uniform, field-free free energy density relative to the normal state equals −aa²/(2·bb). -/
theorem free_energy_at_stationary_point (aa bb : ℝ) (haa : 0 < aa) (hbb : 0 < bb) :
    (-aa) * (aa / bb) + bb * (aa / bb) ^ 2 / 2 = (-aa ^ 2) / (2 * bb) := by
  field_simp
  ring

/-- The current density, taken as minus the derivative of the kinetic term with respect to As at p = aa/bb, equals −As/(muu·λ²), with squared penetration depth λ² = mst·bb/(muu·(2·ee)²·aa). -/
theorem supercurrent_has_london_form (aa bb mst ee muu As : ℝ) (haa : 0 < aa) (hbb : 0 < bb) (hmst : 0 < mst) (hee : 0 < ee)
    (hmuu : 0 < muu) (hAs : 0 < As) :
    -deriv (fun As ↦ (2 * ee * As) ^ 2 * (aa / bb) / (2 * mst)) As = (-As) / (muu * (mst * bb / (muu * (2 * ee) ^ 2 * aa))) := by
  have hder : HasDerivAt (fun As ↦ (2 * ee * As) ^ 2 * (aa / bb) / (2 * mst)) _ As :=
    ((((hasDerivAt_id' _).const_mul (2 * ee)).fun_pow 2).mul_const (aa / bb)).div_const (2 * mst)
  rw [hder.deriv]
  field_simp
  ring

/-- The expression mst·aa/(hb·ee) for the upper critical field equals Φ₀/(2πξ²), with flux quantum Φ₀ = π·hb/ee and squared coherence length ξ² = hb²/(2·mst·aa). -/
theorem upper_critical_field_in_terms_of_coherence_length (aa mst hb ee : ℝ) (haa : 0 < aa) (hmst : 0 < mst) (hhb : 0 < hb) (hee : 0 < ee) :
    mst * aa / (hb * ee) = π * hb / ee / (2 * π * hb ^ 2 / (2 * mst * aa)) := by
  field_simp

/-- For the condensation energy Bs²·(1 − Tt/Tk)/(2·muu) that results from wrongly freezing the penetration depth, the latent heat, −Tk times its temperature derivative at Tk, equals Bs²/(2·muu). -/
theorem frozen_penetration_depth_gives_latent_heat (muu Bs Tk : ℝ) (hmuu : 0 < muu) (hBs : 0 < Bs) (hTk : 0 < Tk) :
    (-Tk) * deriv (fun Tt ↦ Bs ^ 2 * (1 - Tt / Tk) / (2 * muu)) Tk = Bs ^ 2 / (2 * muu) := by
  have hder : HasDerivAt (fun Tt ↦ Bs ^ 2 * (1 - Tt / Tk) / (2 * muu)) _ Tk :=
    ((((hasDerivAt_id' _).div_const Tk).const_sub 1).const_mul (Bs ^ 2)).div_const (2 * muu)
  rw [hder.deriv]
  field_simp

/-- With the BCS values β = 6/(ee·hb·Ks·vs²·Tk) and κ = 3/(ee·hb·vs²·√(muu·Ns·Ks)), Rutgers' expression Tk·β²/(2·muu·κ²) equals the BCS heat-capacity jump 2·Ns/(Ks·Tk). -/
theorem rutgers_relation_matches_bcs_heat_capacity_jump (hb ee muu vs Ks Ns Tk : ℝ) (hhb : 0 < hb) (hee : 0 < ee) (hmuu : 0 < muu) (hvs : 0 < vs)
    (hKs : 0 < Ks) (hNs : 0 < Ns) (hTk : 0 < Tk) :
    Tk * (6 / (ee * hb * Ks * vs ^ 2 * Tk)) ^ 2 / (2 * muu * (3 / (ee * hb * vs ^ 2 * √(muu * Ns * Ks))) ^ 2) = 2 * Ns / (Ks * Tk) := by
  field_simp
  rw [Real.sq_sqrt (by positivity)]
  ring

end GinzburgLandauRelationsAndTheHeat
